import Mathlib

/-!
# Load limit and thermal resistance of a flat vapour chamber: derivatives with respect to the gap

A flat vapour chamber of inner thickness H holds a vapour gap d and a wick of thickness H − d and permeability kp. Liquid (kinematic viscosity a) obeys Darcy's law; vapour (kinematic viscosity b, constant density ρ) flows laminarly between parallel walls. All heat travels as latent heat h.

The total pressure drop per unit load is proportional to F(d) = a/(kp·(H − d)) + 12b/d³, so the capillary load limit is proportional to 1/F.

The thermal resistance is R(d) = be·(H − d) + ga/d³. Here be = (1/Aₑ + 1/A꜀)/k describes conduction across the wick (conductivity k) at the evaporator and condenser areas Aₑ and A꜀. The coefficient ga = 12bTL/(ρh²B) describes the saturation temperature drop along the vapour, with working temperature T, effective flow length L and chamber width B. Derivatives are taken at fixed H and fixed coefficients.
-/

open Real

namespace LoadLimitAndThermalResistanceOf

/-- For positive d, H, kp, a and b with d ≠ H, the derivative of the pressure drop factor F with respect to the gap d is a/(kp·(H − d)²) − 36b/d⁴. -/
theorem deriv_pressure_drop_factor_wrt_gap (d H kp a b : ℝ) (hd : 0 < d) (hH : 0 < H) (hkp : 0 < kp) (ha : 0 < a) (hb : 0 < b)
    (hne : kp * (H - d) ≠ 0) (hne1 : kp * (H - d) ^ 2 ≠ 0) :
    deriv (fun d ↦ a / (kp * (H - d)) + 12 * b / d ^ 3) d = a / (kp * (H - d) ^ 2) - 36 * b / d ^ 4 := by
  have hder : HasDerivAt (fun d ↦ a / (kp * (H - d)) + 12 * b / d ^ 3) _ d :=
    ((hasDerivAt_const _ a).fun_div (((hasDerivAt_id' _).const_sub H).const_mul kp) hne).fun_add ((hasDerivAt_const _ (12 * b)).fun_div ((hasDerivAt_id' _).fun_pow 3) (by positivity))
  rw [hder.deriv]
  field_simp
  ring

/-- For positive d, H, be and ga, the derivative of the thermal resistance R with respect to the gap d is −be − 3·ga/d⁴. -/
theorem deriv_thermal_resistance_wrt_gap (d H be ga : ℝ) (hd : 0 < d) (hH : 0 < H) (hbe : 0 < be) (hga : 0 < ga) :
    deriv (fun d ↦ be * (H - d) + ga / d ^ 3) d = (-be) - 3 * ga / d ^ 4 := by
  have hder : HasDerivAt (fun d ↦ be * (H - d) + ga / d ^ 3) _ d :=
    (((hasDerivAt_id' _).const_sub H).const_mul be).fun_add ((hasDerivAt_const _ ga).fun_div ((hasDerivAt_id' _).fun_pow 3) (by positivity))
  rw [hder.deriv]
  field_simp
  ring

end LoadLimitAndThermalResistanceOf
